import Mathlib

/-!
# Force constants and phonon frequencies from noisy energies and forces

A supercell holds nn atoms of equal mass ms. Its force constants are estimated by central differences of energies or forces with independent Gaussian errors.

Displacing one coordinate by w from equilibrium changes the energy, to fourth order, by k2·w²/2 + k3·w³/6 + k4·w⁴/24, where k2, k3 and k4 are the second, third and fourth derivatives of the energy along that coordinate. In the frequency theorem, k2 is instead the stiffness of a normal mode, whose angular frequency is √(k2/ms).

The force-constant matrix obtained from forces has 3·nn rows and 3·nn columns, with independent errors of equal variance. After symmetrisation, the diagonal entries keep this variance and the off-diagonal entries have half of it. All variables are taken to be positive real numbers.
-/

open Real

namespace ForceConstantsAndPhononFrequenciesFrom

/-- For the energy expanded to fourth order, the central second difference with step w equals the force constant k2 plus the bias k4·w²/12. -/
theorem central_second_difference_of_quartic_energy (w k2 k3 k4 : ℝ) (hw : 0 < w) (hk2 : 0 < k2) (hk3 : 0 < k3) (hk4 : 0 < k4) :
    (k2 * w ^ 2 / 2 + k3 * w ^ 3 / 6 + k4 * w ^ 4 / 24 - 2 * (k2 * 0 ^ 2 / 2 + k3 * 0 ^ 3 / 6 + k4 * 0 ^ 4 / 24) + (k2 * (-w) ^ 2 / 2 + k3 * (-w) ^ 3 / 6 + k4 * (-w) ^ 4 / 24)) / w ^ 2 = k2 + k4 * w ^ 2 / 12 := by
  field_simp
  ring

/-- The 3·nn diagonal entries, each with relative variance 1, and the 3·nn·(3·nn − 1) off-diagonal entries, each with relative variance 1/2, give the total 3·nn·(3·nn + 1)/2. -/
theorem sum_of_relative_variances_of_symmetrised_matrix (nn : ℝ) (hnn : 0 < nn) :
    3 * nn + 3 * nn * (3 * nn - 1) / 2 = 3 * nn * (3 * nn + 1) / 2 := by
  ring

/-- The derivative of the angular frequency ω = √(k2/ms) with respect to the mode stiffness k2 is 1/(2·ms·ω). -/
theorem derivative_of_frequency_with_respect_to_stiffness (k2 ms : ℝ) (hk2 : 0 < k2) (hms : 0 < ms) :
    deriv (fun k2 ↦ √(k2 / ms)) k2 = 1 / (2 * ms * √(k2 / ms)) := by
  have hder : HasDerivAt (fun k2 ↦ √(k2 / ms)) _ k2 :=
    ((hasDerivAt_id' _).div_const ms).sqrt (by positivity)
  rw [hder.deriv]
  ring

end ForceConstantsAndPhononFrequenciesFrom
